import Mathlib

/-!
# Overlaps of the σ, π and δ orbitals of a d shell about two ligand axes

One electron occupies a d shell in the field of axially symmetric ligands. About each ligand's axis the five orbitals form three sets: σ (m = 0), π (m = ±1) and δ (m = ±2), labelled 0, 1 and 2. The variable x is the cosine of the angle between two ligand axes. Each of p00, p10, p11, p20, p21 and p22 is the sum of the squared overlaps between all orbitals of one set about the first axis and all orbitals of one set about the second. The two digits label the sets, and exchanging them leaves the sum unchanged. The polynomial forms of these sums in x are taken as hypotheses. An axial field shifts the σ, π and δ orbitals in the ratio 2 : 1 : −2 for rank 2 and 6 : −4 : 1 for rank 4.
-/

open Real

namespace OverlapsOfTheAndOrbitalsOf

/-- The squared overlaps of the σ orbital about one axis with the σ, π and δ sets about the other add up to 1, at any angle between the axes. -/
theorem sigma_overlaps_sum_to_one (x p00 p10 p20 : ℝ) (ep00 : p00 = (3 * x ^ 2 - 1) ^ 2 / 4)
    (ep10 : p10 = 3 * x ^ 2 * (1 - x ^ 2)) (ep20 : p20 = 3 / 4 * (1 - x ^ 2) ^ 2) :
    p20 + p10 + p00 = 1 := by
  subst ep20 ep10 ep00
  ring

/-- The squared overlaps of the two π orbitals about one axis with the σ, π and δ sets about the other add up to 2, at any angle between the axes. -/
theorem pi_overlaps_sum_to_two (x p10 p11 p21 : ℝ) (ep10 : p10 = 3 * x ^ 2 * (1 - x ^ 2))
    (ep11 : p11 = ((1 + x) ^ 2 * (2 * x - 1) ^ 2 + (1 - x) ^ 2 * (2 * x + 1) ^ 2) / 2)
    (ep21 : p21 = 1 - x ^ 4) :
    p21 + p11 + p10 = 2 := by
  subst ep21 ep11 ep10
  ring

/-- The squared overlaps of the two δ orbitals about one axis with the σ, π and δ sets about the other add up to 2, at any angle between the axes. -/
theorem delta_overlaps_sum_to_two (x p20 p21 p22 : ℝ) (ep20 : p20 = 3 / 4 * (1 - x ^ 2) ^ 2) (ep21 : p21 = 1 - x ^ 4)
    (ep22 : p22 = ((1 + x) ^ 4 + (1 - x) ^ 4) / 8) :
    p22 + p21 + p20 = 2 := by
  subst ep22 ep21 ep20
  ring

/-- At any angle between the axes, 9 p21 + 12 p00 = 2 p22 + 10 p20 + 4 p11 + 2 p10. Equivalently, the squared overlaps sum to zero when the σ, π and δ sets are weighted by the rank 2 shifts (2, 1, −2) about one axis and the rank 4 shifts (6, −4, 1) about the other. -/
theorem rank_two_rank_four_weighted_overlaps_cancel (x p00 p10 p11 p20 p21 p22 : ℝ) (ep00 : p00 = (3 * x ^ 2 - 1) ^ 2 / 4)
    (ep10 : p10 = 3 * x ^ 2 * (1 - x ^ 2))
    (ep11 : p11 = ((1 + x) ^ 2 * (2 * x - 1) ^ 2 + (1 - x) ^ 2 * (2 * x + 1) ^ 2) / 2)
    (ep20 : p20 = 3 / 4 * (1 - x ^ 2) ^ 2) (ep21 : p21 = 1 - x ^ 4)
    (ep22 : p22 = ((1 + x) ^ 4 + (1 - x) ^ 4) / 8) :
    9 * p21 + 12 * p00 = 2 * p22 + 10 * p20 + 4 * p11 + 2 * p10 := by
  subst ep22 ep21 ep20 ep11 ep10 ep00
  ring

end OverlapsOfTheAndOrbitalsOf
